import Mathlib

/-!
# Electron tunnelling through an oxide barrier with three effective masses

An electron meets a rectangular oxide barrier of thickness d at normal incidence, passing from a gate into a semiconductor channel. Each layer has one parabolic band, and ψ and ψ′/m are continuous at the interfaces. The speeds are a = ħk₁/m₁ in the gate and b = ħk₂/m₂ in the channel; when they are equal, a stands for both. In the oxide, where the wave decays at the rate κ, g = ħκ/m_ox has the unit of a speed. Further, q = κd and y = exp(−2κd), so that sinh² κd = (1 − y)²/(4y).

The transmission probability, a ratio of particle fluxes, is taken as T = 4ab / {(a + b)² + [(a² + g²)(b² + g²)/g²] sinh² κd}. Its thick-barrier approximation is 16abg²y / [(a² + g²)(b² + g²)].
-/

open Real

namespace ElectronTunnellingThroughAnOxideBarrier

/-- When the electron has the same speed a in the gate and the channel, the reciprocal of the transmission probability is 1 + [(a² + g²)/(2ag)]² sinh² q. -/
theorem inverse_transmission_equal_speeds (a g q : ℝ) (ha : 0 < a) (hg : 0 < g) (hq : 0 < q) :
    ((2 * a) ^ 2 + (a ^ 2 + g ^ 2) ^ 2 / g ^ 2 * (sinh q) ^ 2) / (4 * a ^ 2) = 1 + ((a ^ 2 + g ^ 2) / (2 * a * g)) ^ 2 * (sinh q) ^ 2 := by
  field_simp
  ring

/-- The thick-barrier approximation divided by the full transmission probability equals 1 + cy + y², where c = 4g²(a + b)²/[(a² + g²)(b² + g²)] − 2. -/
theorem thick_barrier_approximation_div_transmission (a b g y : ℝ) (ha : 0 < a) (hb : 0 < b) (hg : 0 < g) (hy : 0 < y) :
    16 * a * b * g ^ 2 * y / ((a ^ 2 + g ^ 2) * (b ^ 2 + g ^ 2)) * ((a + b) ^ 2 + (a ^ 2 + g ^ 2) * (b ^ 2 + g ^ 2) / g ^ 2 * (1 - y) ^ 2 / (4 * y)) / (4 * a * b) = 1 + (4 * g ^ 2 * (a + b) ^ 2 / ((a ^ 2 + g ^ 2) * (b ^ 2 + g ^ 2)) - 2) * y + y ^ 2 := by
  field_simp
  ring

end ElectronTunnellingThroughAnOxideBarrier
